import Mathlib

/-!
# Ground-state energies of a planar Josephson junction in a parallel magnetic field

A clean normal strip of width W and Fermi velocity v_F lies between two superconductors with phase difference φ. A field along the junction gives a Zeeman energy E_Z in the strip only. At zero wave number along the junction, in the Andreev approximation and for infinite pair potential, the strip unfolds into two chiral rings with conserved particle numbers n1 = N₊ and n2 = N₋, counted from the filled sea and treated here as real variables.

With E_T = πħv_F/(2W), put bs = E_Z/E_T and ps = φ/π. The premise is that a sector's lowest energy, in units of E_T and up to a sector-independent constant, is n1² + (bs + ps)·n1 + n2² + (bs − ps)·n2. With M = n1 + n2, which fixes the fermion parity, and J = n1 − n2, put xs = M + bs and ys = J + ps.
-/

open Real

namespace GroundStateEnergiesOfAPlanar

/-- For positive n1 and n2, the sector energy in units of E_T equals ((M + bs)² + (J + ps)²)/2 minus the sector-independent term (bs² + ps²)/2, where M = n1 + n2 and J = n1 − n2. -/
theorem sector_energy_as_completed_squares (bs ps n1 n2 : ℝ) (hn1 : 0 < n1) (hn2 : 0 < n2) :
    n1 ^ 2 + (bs + ps) * n1 + n2 ^ 2 + (bs - ps) * n2 = ((n1 + n2 + bs) ^ 2 + (n1 - n2 + ps) ^ 2) / 2 - (bs ^ 2 + ps ^ 2) / 2 := by
  ring

/-- Raising M by one and lowering J by one, which adds one particle to the ring with number N₋, changes the energy (xs² + ys²)/2 by 1 + xs − ys, in units of E_T. -/
theorem energy_cost_of_adding_particle_to_minus_ring (xs ys : ℝ) :
    ((xs + 1) ^ 2 + (ys - 1) ^ 2 - xs ^ 2 - ys ^ 2) / 2 = 1 + xs - ys := by
  ring

end GroundStateEnergiesOfAPlanar
